import Mathlib

/-!
# Field and ac width in a germanium MOS capacitor

A capacitor with a metal gate and an insulator on uniformly doped p-type germanium is biased into strong inversion. Carriers are classical and obey Boltzmann statistics, and traps exchange no charge.

In the semiconductor, x is the band bending in units of kT/q, and bs = 2 ln(N/n_i) at the equilibrium bias point, with N the bulk hole density and n_i the intrinsic density. With the field in units of kT/(qL), where L = √(εkT/(q²N)) and ε is the permittivity of germanium, half the squared field is x − 1 + exp(−x) + exp(−bs)(exp(x) − 1 − x).

Per unit area, co is the insulator capacitance and cm the saturated high-frequency capacitance of the whole device. The semiconductor capacitance C_s is in series with co, so 1/C_s = 1/cm − 1/co, and the ac width is ε/C_s.
-/

open Real

namespace FieldAndAcWidthInA

/-- The derivative of half the squared field with respect to the band bending x is the net negative charge density in units of qN. It is the sum of the hole deficit relative to the bulk, 1 − exp(−x), and the electron excess over the bulk, exp(−bs)(exp(x) − 1). -/
theorem deriv_half_sq_field_eq_net_negative_charge (x bs : ℝ) (hx : 0 < x) (hbs : 0 < bs) :
    deriv (fun x ↦ x - 1 + exp (-x) + exp (-bs) * (exp x - 1 - x)) x = 1 - exp (-x) + exp (-bs) * (exp x - 1) := by
  have hder : HasDerivAt (fun x ↦ x - 1 + exp (-x) + exp (-bs) * (exp x - 1 - x)) _ x :=
    (((hasDerivAt_id' _).sub_const 1).fun_add (hasDerivAt_id' _).fun_neg.exp).fun_add ((((hasDerivAt_id' _).exp.sub_const 1).fun_sub (hasDerivAt_id' _)).const_mul (exp (-bs)))
  rw [hder.deriv]
  ring

/-- At fixed co, the relative change of the ac width per relative change of the measured capacitance cm is −C_s/cm. -/
theorem relative_sensitivity_of_ac_width_to_cm (co cm : ℝ) (hco : 0 < co) (hcm : 0 < cm) (hne : 1 / cm - 1 / co ≠ 0)
    (hne1 : cm * (1 / cm - 1 / co) ≠ 0) :
    cm * deriv (fun cm ↦ 1 / cm - 1 / co) cm / (1 / cm - 1 / co) = (-1) / (cm * (1 / cm - 1 / co)) := by
  have hder : HasDerivAt (fun cm ↦ 1 / cm - 1 / co) _ cm :=
    ((hasDerivAt_const _ 1).fun_div (hasDerivAt_id' _) (by positivity)).sub_const (1 / co)
  rw [hder.deriv]
  field_simp
  ring

end FieldAndAcWidthInA
